import Mathlib

/-!
# Nodal errors of the box scheme for Poisson's equation on three cells

The vertex-centred box scheme approximates the one-dimensional Poisson equation −φ″ = ρ/ε with constant permittivity and prescribed end potentials. The nodal error, computed minus exact potential, vanishes at both ends. Here the grid has three cells of positive widths a, b, d from left to right, and total length Lt = a + b + d. E1 and E2 are the errors at the interior nodes x = a and x = a + b; their closed-form expressions, weighted sums of w1, w2, w3, are taken as premises. In the scheme, w1, w2, w3 are each cell's flux error plus its source-error term plus the source remainders accumulated from the left; in the theorems they are arbitrary reals. The error equation requires the error's slope (its difference quotient over a cell) to jump at each interior node by the jump in w.
-/

open Real

namespace NodalErrorsOfTheBoxScheme

/-- With the closed-form nodal errors and zero error at the left end, the slope of the error in the second cell minus that in the first cell equals w2 − w1. -/
theorem error_formula_satisfies_error_equation_at_first_node (a b d w1 w2 w3 Lt E1 E2 : ℝ) (ha : 0 < a) (hb : 0 < b) (hd : 0 < d)
    (eLt : Lt = a + b + d) (eE1 : E1 = (1 - a / Lt) * a * w1 - a / Lt * (b * w2 + d * w3))
    (eE2 : E2 = (1 - (a + b) / Lt) * (a * w1 + b * w2) - (a + b) / Lt * d * w3) :
    (E2 - E1) / b - E1 / a = w2 - w1 := by
  subst eE2 eE1 eLt
  field_simp
  ring

/-- With the closed-form nodal errors and zero error at the right end, the slope of the error in the third cell minus that in the second cell equals w3 − w2. -/
theorem error_formula_satisfies_error_equation_at_second_node (a b d w1 w2 w3 Lt E1 E2 : ℝ) (ha : 0 < a) (hb : 0 < b) (hd : 0 < d)
    (eLt : Lt = a + b + d) (eE1 : E1 = (1 - a / Lt) * a * w1 - a / Lt * (b * w2 + d * w3))
    (eE2 : E2 = (1 - (a + b) / Lt) * (a * w1 + b * w2) - (a + b) / Lt * d * w3) :
    (-E2) / d - (E2 - E1) / b = w3 - w2 := by
  subst eE2 eE1 eLt
  field_simp
  ring

end NodalErrorsOfTheBoxScheme
